import Mathlib

/-!
# Depth of focus at fixed half-pitch

A lens images a periodic pattern of half-pitch hh (period 2·hh) in vacuum with monochromatic light of wavelength lam. The numerical aperture is NA = ka·lam/hh, and the full paraxial depth of focus is kb·lam/NA², where ka and kb are dimensionless factors. The distance from the plane of best focus is zz. A plane wave whose direction has sine S to the optical axis lags behind the axial wave by the paraxial defocus phase π·zz·S²/lam. The source point lies on the axis of the pupil along which the pattern repeats, and s is its direction sine divided by NA. Diffraction order m adds m·lam/(2·hh) to the direction sine, which is m/(2·ka) in units of NA.
-/

open Real

namespace DepthOfFocusAtFixedHalf

/-- The paraxial defocus phase of the first diffraction order equals π times the scaled defocus zz·NA²/lam times the square of the order's pupil position s + 1/(2·ka). Here NA is expressed through the half-pitch. -/
theorem first_order_defocus_phase_in_pupil_coordinates (lam hh ka zz s : ℝ) (hlam : 0 < lam) (hhh : 0 < hh) (hka : 0 < ka) (hzz : 0 < zz)
    (hs : 0 < s) :
    π * zz * (ka * lam / hh * s + lam / (2 * hh)) ^ 2 / lam = π * (zz * ka ^ 2 * lam / hh ^ 2) * (s + 1 / (2 * ka)) ^ 2 := by
  field_simp

/-- With the aperture NA = ka·lam/hh inserted, the depth of focus kb·lam/NA² equals kb·hh²/(ka²·lam). -/
theorem depth_of_focus_from_half_pitch (lam hh ka kb : ℝ) (hlam : 0 < lam) (hhh : 0 < hh) (hka : 0 < ka) (hkb : 0 < kb) :
    kb * lam / (ka * lam / hh) ^ 2 = kb * hh ^ 2 / (ka ^ 2 * lam) := by
  field_simp

/-- At fixed half-pitch, ka and kb, the logarithmic derivative of the depth of focus with respect to the logarithm of the wavelength is −1. -/
theorem depth_log_derivative_wavelength_eq_neg_one (lam hh ka kb : ℝ) (hlam : 0 < lam) (hhh : 0 < hh) (hka : 0 < ka) (hkb : 0 < kb) :
    lam * deriv (fun lam ↦ log (kb * hh ^ 2 / (ka ^ 2 * lam))) lam = -1 := by
  have hder : HasDerivAt (fun lam ↦ log (kb * hh ^ 2 / (ka ^ 2 * lam))) _ lam :=
    ((hasDerivAt_const _ (kb * hh ^ 2)).fun_div ((hasDerivAt_id' _).const_mul (ka ^ 2)) (by positivity)).log (by positivity)
  rw [hder.deriv]
  field_simp
  ring

/-- For a source point at pupil position −1/(4·ka), diffraction orders 0 and 1 have the same squared distance from the pupil centre. -/
theorem orders_zero_and_one_equal_squared_pupil_radius (ka : ℝ) (hka : 0 < ka) :
    ((-1) / (4 * ka)) ^ 2 = ((-1) / (4 * ka) + 1 / (2 * ka)) ^ 2 := by
  ring

end DepthOfFocusAtFixedHalf
